import Mathlib

/-!
# Dispersive shift and Purcell rate of a transmon coupled to a resonator

A transmon with charging energy E_C couples with strength g to one resonator mode in the rotating-wave approximation. D = ω₀₁ − ω_r is the detuning of its 0→1 transition from the resonator. The anharmonicity is eta = E_C/ħ, so the 1→2 transition is detuned by D − eta. Here D, eta and g are positive angular frequencies.

The dispersive shift chi is the g² term of half the change in the first photon's frequency when the transmon is excited. The expression chi = −g²·eta/(D(D − eta)) is taken as a premise, as are the second-order shifts chi01 = g²/D and chi12 = 2g²/(D − eta) associated with the two transitions.

If the resonator loses energy at rate κ to a zero-temperature Markovian bath, the excited transmon decays at the Purcell rate, approximately κg²/(D² + κ²/4) for g² ≪ D² + κ²/4.
-/

open Real

namespace DispersiveShiftAndPurcellRateOf

/-- For D ≠ eta, the combination chi01 − chi12/2 of the two transitions' shifts equals the dispersive shift chi = −g²·eta/(D(D − eta)). -/
theorem dispersive_shift_eq_chi01_sub_half_chi12 (D eta g chi chi01 chi12 : ℝ) (hD : 0 < D) (heta : 0 < eta) (hg : 0 < g)
    (hne : D * (D - eta) ≠ 0) (hne1 : D - eta ≠ 0)
    (echi : chi = (-g ^ 2) * eta / (D * (D - eta))) (echi01 : chi01 = g ^ 2 / D)
    (echi12 : chi12 = 2 * g ^ 2 / (D - eta)) :
    chi01 - chi12 / 2 = chi := by
  subst echi12 echi01 echi
  field_simp
  ring

/-- For D ≠ eta, the dispersive shift can be written as chi = (4g²/eta)/(1 − (2D/eta − 1)²). -/
theorem dispersive_shift_completed_square (D eta g chi : ℝ) (hD : 0 < D) (heta : 0 < eta) (hg : 0 < g) (hne : D * (D - eta) ≠ 0)
    (hne1 : 1 - (2 * D / eta - 1) ^ 2 ≠ 0) (echi : chi = (-g ^ 2) * eta / (D * (D - eta))) :
    chi = 4 * g ^ 2 / eta / (1 - (2 * D / eta - 1) ^ 2) := by
  subst echi
  grind

/-- For D ≠ eta, the negative of the dispersive shift at detuning D, divided by the dispersive shift at the mirror detuning −D with the same g and eta, equals (eta + D)/(eta − D). -/
theorem dispersive_shift_ratio_to_mirror_detuning (D eta g chi : ℝ) (hD : 0 < D) (heta : 0 < eta) (hg : 0 < g) (hne : D * (D - eta) ≠ 0)
    (hne1 : (-g ^ 2) * eta / ((-D) * ((-D) - eta)) ≠ 0) (hne2 : (-D) * ((-D) - eta) ≠ 0)
    (hne3 : eta - D ≠ 0) (echi : chi = (-g ^ 2) * eta / (D * (D - eta))) :
    (-chi) / ((-g ^ 2) * eta / ((-D) * ((-D) - eta))) = (eta + D) / (eta - D) := by
  subst echi
  grind

/-- At the resonator loss rate κ = 2D, the weak-coupling expression κg²/(D² + κ²/4) for the Purcell rate equals g²/D. -/
theorem purcell_rate_at_damping_twice_detuning (D g : ℝ) (hD : 0 < D) (hg : 0 < g) :
    2 * D * g ^ 2 / (D ^ 2 + (2 * D) ^ 2 / 4) = g ^ 2 / D := by
  field_simp
  ring

end DispersiveShiftAndPurcellRateOf
